import Mathlib

/-!
# Consistency test of the simple valence force field for a bent XY₂ molecule

A bent XY₂ molecule with apex angle 2a vibrates harmonically in the simple valence force field: a stretching constant k for each bond, a bending constant, no interaction terms. Modes 1 and 2 are symmetric and mode 3 is antisymmetric; λ₁, λ₂, λ₃ are their squared angular frequencies. The symbols are p = 2m_Y/m_X (m_X, m_Y the atomic masses), Av = 1 + p·sin²a, x1 = λ₁/λ₃, x2 = λ₂/λ₃ and taus = Av²·x1·x2/(1+p). The field reproduces three given frequencies exactly when the residual

ff = (2+p)/Av + x1·x2·Av²/(1+p) − 1 − x1 − x2

vanishes. This condition and λ₃ = k·Av/m_Y are taken as premises. In the last theorem, y = sin²a, and x1 instead denotes the value of p after isotopic substitution of X, with geometry and force constants unchanged.
-/

open Real

namespace ConsistencyTestOfTheSimpleValence

/-- If 1 − Av²·x2/(1+p) is nonzero, inserting the predicted value ((2+p−Av)/Av − x2)/(1 − Av²·x2/(1+p)) for λ₁/λ₃ makes the residual vanish. The equation is written as residual + 1 = 1. -/
theorem predicted_mode_one_ratio_makes_residual_vanish (p x2 Av : ℝ) (hp : 0 < p) (hx2 : 0 < x2) (hAv : 0 < Av)
    (hne : 1 - Av ^ 2 * x2 / (1 + p) ≠ 0) :
    (2 + p) / Av + ((2 + p - Av) / Av - x2) / (1 - Av ^ 2 * x2 / (1 + p)) * x2 * Av ^ 2 / (1 + p) - 1 - ((2 + p - Av) / Av - x2) / (1 - Av ^ 2 * x2 / (1 + p)) - x2 + 1 = 1 := by
  grind

/-- The partial derivative of the residual with respect to x1 = λ₁/λ₃, multiplied by x1, equals taus − x1. -/
theorem residual_sensitivity_to_mode_one_ratio (p x1 x2 Av taus : ℝ) (hp : 0 < p) (hx1 : 0 < x1) (hx2 : 0 < x2) (hAv : 0 < Av)
    (etaus : taus = Av ^ 2 * x1 * x2 / (1 + p)) :
    x1 * deriv (fun x1 ↦ (2 + p) / Av + x1 * x2 * Av ^ 2 / (1 + p) - 1 - x1 - x2) x1 = taus - x1 := by
  subst etaus
  have hder : HasDerivAt (fun x1 ↦ (2 + p) / Av + x1 * x2 * Av ^ 2 / (1 + p) - 1 - x1 - x2) _ x1 :=
    (((((((hasDerivAt_id' _).mul_const x2).mul_const (Av ^ 2)).div_const (1 + p)).const_add ((2 + p) / Av)).sub_const 1).fun_sub (hasDerivAt_id' _)).sub_const x2
  rw [hder.deriv]
  ring

/-- The partial derivative of the residual with respect to x2 = λ₂/λ₃, multiplied by x2, equals taus − x2. -/
theorem residual_sensitivity_to_mode_two_ratio (p x1 x2 Av taus : ℝ) (hp : 0 < p) (hx1 : 0 < x1) (hx2 : 0 < x2) (hAv : 0 < Av)
    (etaus : taus = Av ^ 2 * x1 * x2 / (1 + p)) :
    x2 * deriv (fun x2 ↦ (2 + p) / Av + x1 * x2 * Av ^ 2 / (1 + p) - 1 - x1 - x2) x2 = taus - x2 := by
  subst etaus
  have hder : HasDerivAt (fun x2 ↦ (2 + p) / Av + x1 * x2 * Av ^ 2 / (1 + p) - 1 - x1 - x2) _ x2 :=
    (((((((hasDerivAt_id' _).const_mul x1).mul_const (Av ^ 2)).div_const (1 + p)).const_add ((2 + p) / Av)).sub_const 1).sub_const x1).fun_sub (hasDerivAt_id' _)
  rw [hder.deriv]
  ring

/-- The residual multiplied by the angle parameter Av equals the cubic polynomial x1·x2·Av³/(1+p) − (1+x1+x2)·Av + 2 + p. -/
theorem residual_times_angle_parameter_is_cubic (p x1 x2 Av ff : ℝ) (hp : 0 < p) (hx1 : 0 < x1) (hx2 : 0 < x2) (hAv : 0 < Av)
    (eff : ff = (2 + p) / Av + x1 * x2 * Av ^ 2 / (1 + p) - 1 - x1 - x2) :
    Av * ff = x1 * x2 * Av ^ 3 / (1 + p) - (1 + x1 + x2) * Av + 2 + p := by
  subst eff
  field_simp
  ring

/-- At Av = 1, which corresponds to zero apex angle, the residual equals (1+p−x1)(1+p−x2)/(1+p). -/
theorem residual_factorises_at_zero_apex_angle (p x1 x2 : ℝ) (hp : 0 < p) (hx1 : 0 < x1) (hx2 : 0 < x2) :
    (2 + p) / 1 + x1 * x2 * 1 ^ 2 / (1 + p) - 1 - x1 - x2 = (1 + p - x1) * (1 + p - x2) / (1 + p) := by
  field_simp
  ring

/-- At Av = 1 + p, which corresponds to a straight molecule, the residual equals (1−(1+p)·x1)(1−(1+p)·x2)/(1+p). -/
theorem residual_factorises_at_linear_geometry (p x1 x2 : ℝ) (hp : 0 < p) (hx1 : 0 < x1) (hx2 : 0 < x2) :
    (2 + p) / (1 + p) + x1 * x2 * (1 + p) ^ 2 / (1 + p) - 1 - x1 - x2 = (1 - (1 + p) * x1) * (1 - (1 + p) * x2) / (1 + p) := by
  field_simp
  ring

/-- The squared ratio of the antisymmetric stretching frequencies after and before isotopic substitution of X, (1+x1·y)/(1+p·y), has the derivative (x1−p)/(1+p·y)² with respect to y = sin²a. Here x1 is 2m_Y/m_X for the substituted molecule. -/
theorem derivative_of_squared_isotope_frequency_ratio (p y x1 : ℝ) (hp : 0 < p) (hy : 0 < y) (hx1 : 0 < x1) :
    deriv (fun y ↦ (1 + x1 * y) / (1 + p * y)) y = (x1 - p) / (1 + p * y) ^ 2 := by
  have hder : HasDerivAt (fun y ↦ (1 + x1 * y) / (1 + p * y)) _ y :=
    (((hasDerivAt_id' _).const_mul x1).const_add 1).fun_div (((hasDerivAt_id' _).const_mul p).const_add 1) (by positivity)
  rw [hder.deriv]
  ring

end ConsistencyTestOfTheSimpleValence
